import Mathlib

/-!
# Growth rates of two intermetallic layers between pure metals

A planar stack A | 1 | 2 | B consists of two pure metals A and B and two intermetallic layers that grow by diffusion at constant temperature. The volume per atom is the same everywhere, the metals do not dissolve each other, and each layer is a line compound.

n1 and n2 are the atomic fractions of B in layers 1 and 2, with n1 < n2 < 1. k1 and k2 are the interdiffusion coefficients of the layers, each integrated over the composition range of its layer. y2 is the thickness of layer 2, and r is the thickness of layer 1 divided by y2. The flux of B through a layer, multiplied by the volume per atom, is k1/(r·y2) in layer 1 and k2/y2 in layer 2.

sp and sm are the values of r at which the growth rate of layer 1 and of layer 2, respectively, is zero. sb stands for (1 − n1)/(1 − n2).
-/

open Real

namespace GrowthRatesOfTwoIntermetallicLayers

/-- The growth rate of layer 1, given by the fluxes through the two layers, equals k2/((n2 − n1)·y2) times (sp/r − 1). -/
theorem layer_one_growth_rate_in_terms_of_thickness_ratio (n1 n2 k1 k2 y2 r sp : ℝ) (hn1 : 0 < n1) (hn2 : 0 < n2) (hk1 : 0 < k1) (hk2 : 0 < k2)
    (hy2 : 0 < y2) (hr : 0 < r) (hne : n2 - n1 ≠ 0) (hne1 : (n2 - n1) * y2 ≠ 0)
    (esp : sp = k1 * n2 / (k2 * n1)) :
    (n2 / n1 * (k1 / (r * y2)) - k2 / y2) / (n2 - n1) = k2 / ((n2 - n1) * y2) * (sp / r - 1) := by
  subst esp
  field_simp

/-- The growth rate of layer 2, given by the fluxes through the two layers, equals k2·sb/((n2 − n1)·y2) times (1 − sm/r). -/
theorem layer_two_growth_rate_in_terms_of_thickness_ratio (n1 n2 k1 k2 y2 r sb sm : ℝ) (hn1 : 0 < n1) (hn2 : 0 < n2) (hk1 : 0 < k1) (hk2 : 0 < k2)
    (hy2 : 0 < y2) (hr : 0 < r) (hne : 1 - n2 ≠ 0) (hne1 : k2 * (1 - n1) ≠ 0)
    (hne2 : n2 - n1 ≠ 0) (hne3 : (n2 - n1) * y2 ≠ 0) (esb : sb = (1 - n1) / (1 - n2))
    (esm : sm = k1 * (1 - n2) / (k2 * (1 - n1))) :
    ((1 - n1) / (1 - n2) * (k2 / y2) - k1 / (r * y2)) / (n2 - n1) = k2 * sb / ((n2 - n1) * y2) * (1 - sm / r) := by
  subst esm esb
  grind

/-- The thickness ratio at which layer 1 has zero growth rate, divided by the one at which layer 2 has zero growth rate, equals 1 + (n2 − n1)/(n1·(1 − n2)). This expression contains the compositions of the layers but not their diffusion coefficients. -/
theorem quotient_of_zero_growth_thickness_ratios (n1 n2 k1 k2 sm sp : ℝ) (hn1 : 0 < n1) (hn2 : 0 < n2) (hk1 : 0 < k1) (hk2 : 0 < k2)
    (hne : k2 * (1 - n1) ≠ 0) (hne1 : sm ≠ 0) (hne2 : n1 * (1 - n2) ≠ 0)
    (esm : sm = k1 * (1 - n2) / (k2 * (1 - n1))) (esp : sp = k1 * n2 / (k2 * n1)) :
    sp / sm = 1 + (n2 - n1) / (n1 * (1 - n2)) := by
  subst esp esm
  grind

end GrowthRatesOfTwoIntermetallicLayers
